import Mathlib

/-!
# Forward wave at the two ends of a lossy surface-wave grating at the Bragg frequency

A surface wave crosses a grating of identical, weakly reflecting strips occupying 0 ≤ x ≤ Lx. One mode travels in each direction, with uniform attenuation. At the Bragg frequency the forward and backward envelopes obey dA/dx = −ss·A − i·kap·B and dB/dx = ss·B + i·kap·A. Here kap is the coupling constant (magnitude of a strip's amplitude reflectivity divided by the pitch), and ss is the amplitude attenuation per unit length. Both, like the length Lx, are real and positive.

For a unit wave incident from the left and none from the right, the forward envelope is taken as

A(x) = [qq·cosh(qq·(Lx − x)) + ss·sinh(qq·(Lx − x))]/Dn,

where qq = √(kap² + ss²) is the envelopes' decay constant and Dn = qq·cosh(qq·Lx) + ss·sinh(qq·Lx). The theorems evaluate this expression at the two ends of the grating.
-/

open Real

namespace ForwardWaveAtTheTwoEnds

/-- At the entrance x = 0, the expression for the forward envelope equals 1, the amplitude of the incident wave. -/
theorem forward_envelope_at_entrance_eq_one (kap ss Lx : ℝ) (hkap : 0 < kap) (hss : 0 < ss) (hLx : 0 < Lx) :
    (√(kap ^ 2 + ss ^ 2) * cosh (√(kap ^ 2 + ss ^ 2) * (Lx - 0)) + ss * sinh (√(kap ^ 2 + ss ^ 2) * (Lx - 0))) / (√(kap ^ 2 + ss ^ 2) * cosh (√(kap ^ 2 + ss ^ 2) * Lx) + ss * sinh (√(kap ^ 2 + ss ^ 2) * Lx)) = 1 := by
  field_simp
  ring

/-- At the far end x = Lx, the expression for the forward envelope equals qq/Dn. This value is the grating's amplitude transmission at the Bragg frequency. -/
theorem forward_envelope_at_exit_eq_transmission (kap ss Lx qq Dn : ℝ) (hkap : 0 < kap) (hss : 0 < ss) (hLx : 0 < Lx)
    (eqq : qq = √(kap ^ 2 + ss ^ 2)) (eDn : Dn = qq * cosh (qq * Lx) + ss * sinh (qq * Lx)) :
    (√(kap ^ 2 + ss ^ 2) * cosh (√(kap ^ 2 + ss ^ 2) * (Lx - Lx)) + ss * sinh (√(kap ^ 2 + ss ^ 2) * (Lx - Lx))) / (√(kap ^ 2 + ss ^ 2) * cosh (√(kap ^ 2 + ss ^ 2) * Lx) + ss * sinh (√(kap ^ 2 + ss ^ 2) * Lx)) = qq / Dn := by
  subst eDn eqq
  norm_num

end ForwardWaveAtTheTwoEnds
